import Mathlib

/-!
# Isotope effect on the survival of a dissociating anion

A temporary anion either ejects its electron or breaks a bond, releasing an H or D atom. The atom and the rest of the group, a rigid body of mass b, separate along one line with relative speed v. The atom's mass is m; where isotopes are compared, m belongs to the light one and w to the heavy one.

Both isotopes move classically outward from the same distance with the same energy of relative motion, on the same anion potential and with the same detachment width. The survival probability is the probability that the anion dissociates without losing its electron. For the heavy isotope it is that of the light one raised to the power p + 1, the square root of the heavy-to-light ratio of reduced masses. The heavy-to-light ratio of survival probabilities is r.
-/

open Real

namespace IsotopeEffectOnTheSurvivalOf

/-- The kinetic energies of the atom and the rest of the group in the centre-of-mass frame add up to half the reduced mass times the square of the relative speed. -/
theorem kinetic_energy_eq_reduced_mass_form (m b v : ℝ) (hm : 0 < m) (hb : 0 < b) (hv : 0 < v) :
    m * (b * v / (m + b)) ^ 2 / 2 + b * (m * v / (m + b)) ^ 2 / 2 = m * b / (m + b) * v ^ 2 / 2 := by
  field_simp
  ring

/-- The derivative of the heavy-to-light ratio of reduced masses with respect to the mass b of the rest of the group is w (w − m) / (m (w + b)²). -/
theorem deriv_reduced_mass_ratio_wrt_rest_mass (m b w : ℝ) (hm : 0 < m) (hb : 0 < b) (hw : 0 < w) :
    deriv (fun b ↦ w * (m + b) / (m * (w + b))) b = w * (w - m) / (m * (w + b) ^ 2) := by
  have hder : HasDerivAt (fun b ↦ w * (m + b) / (m * (w + b))) _ b :=
    (((hasDerivAt_id' _).const_add m).const_mul w).fun_div (((hasDerivAt_id' _).const_add w).const_mul m) (by positivity)
  rw [hder.deriv]
  field_simp
  ring

/-- The logarithm of the light isotope's survival probability, written as a function of the survival ratio r, has a derivative with respect to r that equals 1/p when multiplied by r. -/
theorem survival_log_sensitivity_to_isotope_ratio (r p : ℝ) (hr : 0 < r) (hp : 0 < p) (hne : p + 1 - 1 ≠ 0) :
    r * deriv (fun r ↦ log r / (p + 1 - 1)) r = 1 / p := by
  have hder : HasDerivAt (fun r ↦ log r / (p + 1 - 1)) _ r :=
    ((hasDerivAt_id' _).log (by positivity)).div_const (p + 1 - 1)
  rw [hder.deriv]
  field_simp
  ring

end IsotopeEffectOnTheSurvivalOf
